import Mathlib

/-!
# Algebra and calculus steps for Gaussian commutator integrals in the Klopper–Rohse form

Integrals of the commutator [f,T₁] over Gaussian basis functions can be written as centre derivatives of the integrals of f. Here f(r₁₂) is a correlation factor and T₁ = −½∇₁² is the kinetic energy of electron 1, in atomic units.

Electron 1 has z coordinate z and carries two Gaussians with exponents a and b, whose centres have z coordinates Az and Bz. With p = a + b and q the exponent sum for electron 2, rh is the reduced exponent pq/(p + q). The symbol t is the integration variable in 1/r₁₂ = (2/√π)∫₀^∞ exp(−t²r₁₂²) dt.

A direct check of the commutator integral involves an angular integral of a polynomial times an exponential. The last theorem treats an integrand of this type: there a is any positive constant, yy is the variable and kv is a real constant.
-/

open Real

namespace AlgebraAndCalculusStepsForGaussian

/-- For positive exponents a and b, the two contributions ½ and −b/(a + b) to the weight of the ∇₁²f term add up to (a − b)/(2(a + b)). -/
theorem laplacian_term_weight (a b : ℝ) (ha : 0 < a) (hb : 0 < b) :
    1 / 2 - b / (a + b) = (a - b) / (2 * (a + b)) := by
  field_simp
  ring

/-- For positive a, b, z, Az and Bz, the sum a(z − Az)² + b(z − Bz)² in the exponent of a product of two Gaussians equals (a + b) times the squared distance of z from the weighted centre (a·Az + b·Bz)/(a + b), plus ab/(a + b) times (Az − Bz)². -/
theorem gaussian_product_exponent_z_component (z a b Az Bz : ℝ) (hz : 0 < z) (ha : 0 < a) (hb : 0 < b) (hAz : 0 < Az) (hBz : 0 < Bz) :
    a * (z - Az) ^ 2 + b * (z - Bz) ^ 2 = (a + b) * (z - (a * Az + b * Bz) / (a + b)) ^ 2 + a * b / (a + b) * (Az - Bz) ^ 2 := by
  field_simp
  ring

/-- For positive rh and t, the new variable t/√(rh + t²), used to bring the Coulomb integral to Boys function form, has derivative rh/(rh + t²)^(3/2) with respect to t. -/
theorem boys_substitution_derivative (rh t : ℝ) (hrh : 0 < rh) (ht : 0 < t) :
    deriv (fun t ↦ t / √(rh + t ^ 2)) t = rh * (1 / (√(rh + t ^ 2)) ^ 3) := by
  have hder : HasDerivAt (fun t ↦ t / √(rh + t ^ 2)) _ t :=
    (hasDerivAt_id' _).fun_div ((((hasDerivAt_id' _).fun_pow 2).const_add rh).sqrt (by positivity)) (by positivity)
  rw [hder.deriv]
  field_simp
  rw [Real.sq_sqrt (by positivity)]
  ring

/-- For positive a and yy, the derivative of −exp(−a·yy)·((yy + kv)/a + 1/a²) with respect to yy is (yy + kv)·exp(−a·yy). -/
theorem antiderivative_of_linear_times_exponential (a yy kv : ℝ) (ha : 0 < a) (hyy : 0 < yy) :
    deriv (fun yy ↦ (-exp ((-a) * yy)) * ((yy + kv) / a + 1 / a ^ 2)) yy = (yy + kv) * exp ((-a) * yy) := by
  have hder : HasDerivAt (fun yy ↦ (-exp ((-a) * yy)) * ((yy + kv) / a + 1 / a ^ 2)) _ yy :=
    ((hasDerivAt_id' _).const_mul (-a)).exp.fun_neg.fun_mul ((((hasDerivAt_id' _).add_const kv).div_const a).add_const (1 / a ^ 2))
  rw [hder.deriv]
  field_simp
  ring

end AlgebraAndCalculusStepsForGaussian
